import Mathlib

/-!
# Current-hogging margin of a two-finger bipolar transistor

Two emitter fingers of a heterojunction bipolar transistor share a fixed total current. Base current is neglected. A finger with current cur and junction temperature tj needs the base–emitter voltage ea − kk·tj·log(js/cur) + rb·cur. Here kk = k/q is Boltzmann's constant over the elementary charge, ea the barrier energy over q, js the current prefactor, and rb the emitter ballast resistance.

Each finger dissipates its current times the collector–emitter voltage vv. Heat flows linearly to a sink at temperature tz; pp and mm are the self thermal resistance plus and minus the mutual one. With finger currents cur ± y, the steady temperatures are tz + vv·(pp·cur ± mm·y).

The margin is M = kk·(tz + vv·pp·cur)/cur + rb − kk·log(js/cur)·vv·mm. Equal sharing is stable against small disturbances when M > 0; this criterion is not proved here.
-/

open Real

namespace CurrentHoggingMarginOfATwo

/-- At fixed junction temperature, the derivative of a finger's base–emitter voltage with respect to its current is kk·tj/cur + rb. -/
theorem base_emitter_voltage_deriv_current (kk cur tj ea js rb : ℝ) (hkk : 0 < kk) (hcur : 0 < cur) (htj : 0 < tj) (hea : 0 < ea)
    (hjs : 0 < js) (hrb : 0 < rb) :
    deriv (fun cur ↦ ea - kk * tj * log (js / cur) + rb * cur) cur = kk * tj / cur + rb := by
  have hder : HasDerivAt (fun cur ↦ ea - kk * tj * log (js / cur) + rb * cur) _ cur :=
    (((((hasDerivAt_const _ js).fun_div (hasDerivAt_id' _) (by positivity)).log (by positivity)).const_mul (kk * tj)).const_sub ea).fun_add ((hasDerivAt_id' _).const_mul rb)
  rw [hder.deriv]
  field_simp
  ring

/-- At fixed current, minus the derivative of a finger's base–emitter voltage with respect to its junction temperature is kk·log(js/cur). -/
theorem neg_base_emitter_voltage_deriv_temperature (kk cur tj ea js rb : ℝ) (hkk : 0 < kk) (hcur : 0 < cur) (htj : 0 < tj) (hea : 0 < ea)
    (hjs : 0 < js) (hrb : 0 < rb) :
    -deriv (fun tj ↦ ea - kk * tj * log (js / cur) + rb * cur) tj = kk * log (js / cur) := by
  have hder : HasDerivAt (fun tj ↦ ea - kk * tj * log (js / cur) + rb * cur) _ tj :=
    ((((hasDerivAt_id' _).const_mul kk).mul_const (log (js / cur))).const_sub ea).add_const (rb * cur)
  rw [hder.deriv]
  ring

/-- Let the fingers carry cur + y and cur − y, each at its steady temperature. The base–emitter voltage needed by the first minus that needed by the second has derivative 2M with respect to y at y = 0. -/
theorem voltage_difference_deriv_imbalance_eq_twice_margin (kk cur js rb vv pp mm tz : ℝ) (hkk : 0 < kk) (hcur : 0 < cur) (hjs : 0 < js)
    (hrb : 0 < rb) (hvv : 0 < vv) (hpp : 0 < pp) (hmm : 0 < mm) (htz : 0 < tz)
    (hne : cur + 0 ≠ 0) (hne1 : cur - 0 ≠ 0) :
    deriv (fun y ↦ (-kk) * (tz + vv * (pp * cur + mm * y)) * log (js / (cur + y)) + rb * (cur + y) + kk * (tz + vv * (pp * cur - mm * y)) * log (js / (cur - y)) - rb * (cur - y)) 0 = 2 * (kk * (tz + vv * pp * cur) / cur + rb - kk * log (js / cur) * vv * mm) := by
  have hder : HasDerivAt (fun y ↦ (-kk) * (tz + vv * (pp * cur + mm * y)) * log (js / (cur + y)) + rb * (cur + y) + kk * (tz + vv * (pp * cur - mm * y)) * log (js / (cur - y)) - rb * (cur - y)) _ 0 :=
    (((((((((hasDerivAt_id' _).const_mul mm).const_add (pp * cur)).const_mul vv).const_add tz).const_mul (-kk)).fun_mul (((hasDerivAt_const _ js).fun_div ((hasDerivAt_id' _).const_add cur) (by positivity)).log (by positivity))).fun_add (((hasDerivAt_id' _).const_add cur).const_mul rb)).fun_add (((((((hasDerivAt_id' _).const_mul mm).const_sub (pp * cur)).const_mul vv).const_add tz).const_mul kk).fun_mul (((hasDerivAt_const _ js).fun_div ((hasDerivAt_id' _).const_sub cur) (by positivity)).log (by positivity)))).fun_sub (((hasDerivAt_id' _).const_sub cur).const_mul rb)
  rw [hder.deriv]
  field_simp
  ring

/-- The derivative of the margin M with respect to the current per finger, with self-heating included, multiplied by −cur, equals kk·tz/cur − kk·vv·mm. -/
theorem neg_current_mul_margin_deriv_current (kk cur js rb vv pp mm tz : ℝ) (hkk : 0 < kk) (hcur : 0 < cur) (hjs : 0 < js)
    (hrb : 0 < rb) (hvv : 0 < vv) (hpp : 0 < pp) (hmm : 0 < mm) (htz : 0 < tz) :
    (-cur) * deriv (fun cur ↦ kk * (tz + vv * pp * cur) / cur + rb - kk * log (js / cur) * vv * mm) cur = kk * tz / cur - kk * vv * mm := by
  have hder : HasDerivAt (fun cur ↦ kk * (tz + vv * pp * cur) / cur + rb - kk * log (js / cur) * vv * mm) _ cur :=
    ((((((hasDerivAt_id' _).const_mul (vv * pp)).const_add tz).const_mul kk).fun_div (hasDerivAt_id' _) (by positivity)).add_const rb).fun_sub ((((((hasDerivAt_const _ js).fun_div (hasDerivAt_id' _) (by positivity)).log (by positivity)).const_mul kk).mul_const vv).mul_const mm)
  rw [hder.deriv]
  field_simp
  ring

end CurrentHoggingMarginOfATwo
